import Mathlib

/-!
# Growth and shrinkage of a gas-filled pore in a melt

A spherical pore in a wide, incompressible Newtonian melt holds a fixed amount of ideal gas at fixed temperature. The melt flows without inertia, and its pressure is uniform and equal to the ambient pressure A. The pore has radius x, and y is the distance from its centre. The time derivative of x is called u where it is given and positive, and rate where it follows from the pressures. The radial velocity of the melt is vel, its viscosity v, and its constant surface tension g. The gas has pressure P at the initial pore radius w, and so P(w/x)³ at radius x. In the last theorem the pore is first at rest at radius w under an old ambient pressure, A is the new ambient pressure, and z³ is the ratio of old to new.
-/

open Real

namespace GrowthAndShrinkageOfAGas

/-- The radial velocity x²u/y² of the melt around a growing pore is the derivative of the potential −x²u/y with respect to the distance y. -/
theorem melt_velocity_eq_deriv_potential (x y u vel : ℝ) (hx : 0 < x) (hy : 0 < y) (hu : 0 < u) (evel : vel = x ^ 2 * u / y ^ 2) :
    deriv (fun y ↦ (-x ^ 2) * u / y) y = vel := by
  subst evel
  have hder : HasDerivAt (fun y ↦ (-x ^ 2) * u / y) _ y :=
    (hasDerivAt_const _ ((-x ^ 2) * u)).fun_div (hasDerivAt_id' _) (by positivity)
  rw [hder.deriv]
  ring

/-- For the radial velocity x²u/y², the radial stress in the melt at the pore wall, −A plus 2v times the velocity gradient there, equals −A − 4vu/x. -/
theorem radial_stress_at_pore_wall (x A v u : ℝ) (hx : 0 < x) (hA : 0 < A) (hv : 0 < v) (hu : 0 < u) :
    (-A) + 2 * v * deriv (fun y ↦ x ^ 2 * u / y ^ 2) x = (-A) - 4 * v * u / x := by
  have hder : HasDerivAt (fun y ↦ x ^ 2 * u / y ^ 2) _ x :=
    (hasDerivAt_const _ (x ^ 2 * u)).fun_div ((hasDerivAt_id' _).fun_pow 2) (by positivity)
  rw [hder.deriv]
  field_simp
  ring

/-- If the pore radius changes at the rate (Pw³/x² − Ax − 2g)/(4v), the gas pressure plus the radial stress of the melt at the wall equals the capillary pressure 2g/x. -/
theorem pore_growth_rate_satisfies_stress_balance (x w P A g v rate : ℝ) (hx : 0 < x) (hw : 0 < w) (hP : 0 < P) (hA : 0 < A) (hg : 0 < g)
    (hv : 0 < v) (erate : rate = (P * w ^ 3 / x ^ 2 - A * x - 2 * g) / (4 * v)) :
    P * (w / x) ^ 3 - A - 4 * v * rate / x = 2 * g / x := by
  subst erate
  field_simp
  ring

/-- The derivative of the pore's growth rate with respect to its radius x is −(2Pw³/x³ + A)/(4v). -/
theorem deriv_pore_growth_rate_wrt_radius (x w P A g v : ℝ) (hx : 0 < x) (hw : 0 < w) (hP : 0 < P) (hA : 0 < A) (hg : 0 < g)
    (hv : 0 < v) :
    deriv (fun x ↦ (P * w ^ 3 / x ^ 2 - A * x - 2 * g) / (4 * v)) x = (-(2 * P * w ^ 3 / x ^ 3 + A)) / (4 * v) := by
  have hder : HasDerivAt (fun x ↦ (P * w ^ 3 / x ^ 2 - A * x - 2 * g) / (4 * v)) _ x :=
    ((((hasDerivAt_const _ (P * w ^ 3)).fun_div ((hasDerivAt_id' _).fun_pow 2) (by positivity)).fun_sub ((hasDerivAt_id' _).const_mul A)).sub_const (2 * g)).div_const (4 * v)
  rw [hder.deriv]
  field_simp
  ring

/-- At the radius zw, which Boyle's law gives when applied to the two ambient pressures, the gas pressure minus the pressure A + 2g/(zw) needed for balance equals (2g/w)(1/z³ − 1/z). -/
theorem pressure_excess_at_ambient_boyle_radius (w A g z : ℝ) (hw : 0 < w) (hA : 0 < A) (hg : 0 < g) (hz : 0 < z) :
    (A * z ^ 3 + 2 * g / w) / z ^ 3 - A - 2 * g / (z * w) = 2 * g / w * (1 / z ^ 3 - 1 / z) := by
  field_simp
  ring

end GrowthAndShrinkageOfAGas
